import Mathlib

/-!
# Nuclear recoil of a bound electron in a magnetic field: two identities for one intermediate state

An electron is bound by the Coulomb potential V to a spinless point nucleus of mass M in a uniform magnetic field. To first order in the electron-to-nucleus mass ratio, recoil shifts the level a by i/(2πM) times a frequency integral of (k − D)ₐₙ·(k − D)ₙₐ/(ω + ν), summed over intermediate states n. Here k is the pseudomomentum, D(ω) the transverse-photon exchange operator, and ħ = c = 1.

In the theorems, om is the frequency ω and nu is the energy difference ν = Eₐ − Eₙ. For one Cartesian component, k1 and k2 stand for the matrix elements kₐₙ and kₙₐ, and d1 and d2 for Dₐₙ and Dₙₐ. All six are taken as positive real numbers. When the shift is derived with a nuclear propagator, each state contributes a term with two linear vertices, (νk + ωD)ₐₙ·(νk + ωD)ₙₐ/(ω + ν), and a term −ν kₐₙ·kₙₐ from the sum rule for ½⟨∇²V⟩.
-/

open Real

namespace NuclearRecoilOfABoundElectron

/-- For positive real values, the recoil integrand (k1 − d1)(k2 − d2)/(ω + ν) of one intermediate state splits into three terms: the remainder term (d1 + ν·k1/ω)(d2 + ν·k2/ω)/(ω + ν), the lower-order term (k1·k2 − k1·d2 − d1·k2)/ω, and −ν·k1·k2/ω². -/
theorem recoil_integrand_partial_fractions (om nu k1 k2 d1 d2 : ℝ) (hom : 0 < om) (hnu : 0 < nu) (hk1 : 0 < k1) (hk2 : 0 < k2)
    (hd1 : 0 < d1) (hd2 : 0 < d2) :
    (k1 - d1) * (k2 - d2) / (om + nu) = (d1 + nu * k1 / om) * (d2 + nu * k2 / om) / (om + nu) + (k1 * k2 - k1 * d2 - d1 * k2) / om - nu * k1 * k2 / om ^ 2 := by
  field_simp
  ring

/-- For positive real values, the two-vertex term (ν·k1 + ω·d1)(ν·k2 + ω·d2)/(ω + ν) plus the sum-rule term −ν·k1·k2 equals ω² times the recoil integrand (k1 − d1)(k2 − d2)/(ω + ν), plus ω(k1·d2 + d1·k2 − k1·k2). -/
theorem nuclear_propagator_numerator_in_terms_of_recoil_integrand (om nu k1 k2 d1 d2 : ℝ) (hom : 0 < om) (hnu : 0 < nu) (hk1 : 0 < k1) (hk2 : 0 < k2)
    (hd1 : 0 < d1) (hd2 : 0 < d2) :
    (nu * k1 + om * d1) * (nu * k2 + om * d2) / (om + nu) - nu * k1 * k2 = om ^ 2 * (k1 - d1) * (k2 - d2) / (om + nu) + om * (k1 * d2 + d1 * k2 - k1 * k2) := by
  field_simp
  ring

end NuclearRecoilOfABoundElectron
